import Mathlib

/-!
# The BET isotherm for multilayer adsorption

An ideal gas at fixed temperature is in equilibrium with molecules adsorbed on a surface of equivalent, distinguishable sites. Each site carries a stack of any height, and the stacks do not interact. Every molecule above the first layer contributes the same partition-function factor as a molecule in the bulk condensed phase, whose volume is neglected in the pressure work.

The relative pressure x is the gas pressure divided by the saturation pressure. The BET constant cc is the partition-function factor of a first-layer molecule divided by that of a molecule in a higher layer. The reduced coverage v is the number of adsorbed molecules per site, bare sites included. The model gives the BET isotherm v = cc·x / ((1 − x)(1 + (cc − 1)·x)) for 0 ≤ x < 1, and the fraction of bare sites is (1 − x) / (1 + (cc − 1)·x).
-/

open Real

namespace TheBetIsothermForMultilayerAdsorption

/-- For a coverage v given by the BET isotherm, the quantity x / (v(1 − x)) is linear in the relative pressure x, with intercept 1/cc and slope (cc − 1)/cc. -/
theorem bet_isotherm_linear_form (x cc v : ℝ) (hx : 0 < x) (hcc : 0 < cc) (hne : (1 - x) * (1 + (cc - 1) * x) ≠ 0)
    (hne1 : v * (1 - x) ≠ 0) (ev : v = cc * x / ((1 - x) * (1 + (cc - 1) * x))) :
    x / (v * (1 - x)) = 1 / cc + (cc - 1) * x / cc := by
  subst ev
  grind

/-- At the relative pressure 1/(1 + √cc), the BET isotherm gives a coverage of exactly one molecule per site. -/
theorem coverage_eq_one_at_monolayer_pressure (cc : ℝ) (hcc : 0 < cc)
    (hne : (1 - 1 / (1 + √cc)) * (1 + (cc - 1) * (1 / (1 + √cc))) ≠ 0) :
    cc * (1 / (1 + √cc)) / ((1 - 1 / (1 + √cc)) * (1 + (cc - 1) * (1 / (1 + √cc)))) = 1 := by
  grind

/-- At the relative pressure 1/(1 + √cc), the fraction of bare sites equals the relative pressure itself. -/
theorem bare_fraction_eq_monolayer_pressure (cc : ℝ) (hcc : 0 < cc) (hne : 1 + (cc - 1) * (1 / (1 + √cc)) ≠ 0) :
    (1 - 1 / (1 + √cc)) / (1 + (cc - 1) * (1 / (1 + √cc))) = 1 / (1 + √cc) := by
  grind

/-- The coverage v given by the BET isotherm equals the difference of the two simple fractions 1/(1 − x) and 1/(1 + (cc − 1)·x). -/
theorem bet_isotherm_partial_fractions (x cc v : ℝ) (hx : 0 < x) (hcc : 0 < cc) (hne : (1 - x) * (1 + (cc - 1) * x) ≠ 0)
    (hne1 : 1 - x ≠ 0) (hne2 : 1 + (cc - 1) * x ≠ 0)
    (ev : v = cc * x / ((1 - x) * (1 + (cc - 1) * x))) :
    1 / (1 - x) - 1 / (1 + (cc - 1) * x) = v := by
  subst ev
  grind

end TheBetIsothermForMultilayerAdsorption
